import Mathlib

/-!
# Dissipation and the effective charge of atoms in a current-carrying metal

A current pushes interstitial atoms along a metal line (coordinate x) at uniform temperature, with the lattice at rest, local equilibrium and no magnetic field. ji and je are the ion and electron fluxes, gi and ge the x-derivatives of their electrochemical potentials, zi the ion's charge number, q0 the elementary charge. The chemical force on a neutral atom is xf = −(gi + zi·ge), the field ef = ge/q0, the total current density q0·(zi·ji − je).

Premises: the dissipation diss (temperature times entropy production per volume and time) is −ji·gi − je·ge; the atomic flux is lx·(xf + gz·ef), the current density mx·xf + sx·ef. Here lx > 0 is concentration times diffusivity over thermal energy kT, gz the effective charge eZ*, sx > 0 the conductivity at zero chemical force, and mx a cross coefficient. Onsager reciprocity means mx = gz·lx.
-/

open Real

namespace DissipationAndTheEffectiveChargeOf

/-- The dissipation written with the ion and electron fluxes equals the atomic flux times the chemical force on a neutral atom, plus the total current density times the field. -/
theorem dissipation_in_terms_of_atomic_flux_and_total_current (ji je gi ge zi q0 : ℝ) (hq0 : 0 < q0) :
    (-ji) * gi - je * ge = ji * (-(gi + zi * ge)) + q0 * (zi * ji - je) * (ge / q0) := by
  field_simp
  ring

/-- At fixed field, the derivative of the dissipation lx·xf² + 2·gz·lx·xf·ef + sx·ef² with respect to the chemical force xf is 2·lx·(xf + gz·ef), twice the atomic flux. -/
theorem derivative_of_dissipation_with_respect_to_chemical_force (lx sx xf ef gz : ℝ) (hlx : 0 < lx) (hsx : 0 < sx) :
    deriv (fun xf ↦ lx * xf ^ 2 + 2 * gz * lx * xf * ef + sx * ef ^ 2) xf = 2 * lx * (xf + gz * ef) := by
  have hder : HasDerivAt (fun xf ↦ lx * xf ^ 2 + 2 * gz * lx * xf * ef + sx * ef ^ 2) _ xf :=
    ((((hasDerivAt_id' _).fun_pow 2).const_mul lx).fun_add (((hasDerivAt_id' _).const_mul (2 * gz * lx)).mul_const ef)).add_const (sx * ef ^ 2)
  rw [hder.deriv]
  ring

/-- The dissipation given by the linear laws with reciprocity, lx·xf² + 2·gz·lx·xf·ef + sx·ef², equals lx·(xf + gz·ef)² + (sx − gz²·lx)·ef². -/
theorem dissipation_as_completed_square (lx sx xf ef gz diss : ℝ) (hlx : 0 < lx) (hsx : 0 < sx)
    (ediss : diss = lx * xf ^ 2 + 2 * gz * lx * xf * ef + sx * ef ^ 2) :
    diss = lx * (xf + gz * ef) ^ 2 + (sx - gz ^ 2 * lx) * ef ^ 2 := by
  subst ediss
  ring

/-- With the cross coefficient mx left free, the dissipation at unit field is lx·xf² + (gz·lx + mx)·xf + sx. At the chemical force xf = −(gz·lx + mx)/(2·lx), it takes the value sx − (gz·lx + mx)²/(4·lx). -/
theorem dissipation_value_at_unit_field_without_reciprocity (lx sx gz mx : ℝ) (hlx : 0 < lx) (hsx : 0 < sx) :
    lx * ((-(gz * lx + mx)) / (2 * lx)) ^ 2 + (gz * lx + mx) * ((-(gz * lx + mx)) / (2 * lx)) + sx = sx - (gz * lx + mx) ^ 2 / (4 * lx) := by
  field_simp
  ring

end DissipationAndTheEffectiveChargeOf
